import Mathlib

/-!
# Capture by a partially reactive sphere: identities for the Collins–Kimball rate

Independent particles, initially at uniform concentration, diffuse freely around a sphere that captures them with reactivity κ (inward flux density divided by surface concentration). The rate coefficient k(t) is the mean number of captures per unit time divided by the initial concentration.

Ds and Dp denote the diffusion coefficient D; Rs and Rp the sphere's radius R; la and lp the dimensionless reactivity λ = κR/D. kDs and kDp are the diffusion-limited coefficient k_D = 4πDR; kas and kap0 the reaction-limited coefficient k_a = 4πR²κ = λk_D; kinf and kinfp the steady coefficient k_∞ = 1/(1/k_D + 1/k_a). qp is q = √(p/D), where p is the Laplace variable, so Dp*qp^2 is p. khat is the Laplace transform k̂ of k(t); its form k̂ = k_D·λ(1+qR)/[p(1+λ+qR)] is taken as a premise. D, R, λ and q are positive.
-/

open Real

namespace CaptureByAPartiallyReactiveSphere

/-- The steady rate coefficient multiplied by 1 + λ equals the reaction-limited coefficient: k_∞(1 + λ) = k_a. -/
theorem steady_rate_mul_one_add_reactivity_eq_reaction_limited_rate (Ds Rs la kas kDs kinf : ℝ) (hDs : 0 < Ds) (hRs : 0 < Rs) (hla : 0 < la)
    (ekas : kas = 4 * π * Rs ^ 2 * (la * Ds / Rs)) (ekDs : kDs = 4 * π * Ds * Rs)
    (ekinf : kinf = 1 / (1 / kDs + 1 / kas)) :
    kinf * (1 + la) = kas := by
  subst ekinf ekDs ekas
  field_simp
  ring

/-- For the given transform k̂ and every p > 0, the reciprocal of p·k̂ is the sum of a reaction term and a diffusion term: 1/(p·k̂) = 1/k_a + 1/[k_D(1 + qR)]. -/
theorem reciprocal_rates_add_in_laplace_domain (Rp Dp lp qp kDp kap0 khat : ℝ) (hRp : 0 < Rp) (hDp : 0 < Dp) (hlp : 0 < lp)
    (hqp : 0 < qp) (ekDp : kDp = 4 * π * Dp * Rp) (ekap0 : kap0 = lp * kDp)
    (ekhat : khat = kDp * lp * (1 + qp * Rp) / (1 + lp + qp * Rp) / (Dp * qp ^ 2)) :
    1 / (Dp * qp ^ 2 * khat) = 1 / kap0 + 1 / (kDp * (1 + qp * Rp)) := by
  subst ekhat ekap0 ekDp
  field_simp
  ring

/-- The given transform k̂ splits into the steady term k_∞/p and a remainder: k̂ = k_∞[1/p + λ/(Dq(q + h))], where h = (1 + λ)/R. -/
theorem rate_transform_eq_steady_term_add_remainder (Rp Dp lp qp kDp khat kap0 kinfp : ℝ) (hRp : 0 < Rp) (hDp : 0 < Dp) (hlp : 0 < lp)
    (hqp : 0 < qp) (ekDp : kDp = 4 * π * Dp * Rp)
    (ekhat : khat = kDp * lp * (1 + qp * Rp) / (1 + lp + qp * Rp) / (Dp * qp ^ 2))
    (ekap0 : kap0 = lp * kDp) (ekinfp : kinfp = 1 / (1 / kDp + 1 / kap0)) :
    khat = kinfp * (1 / (Dp * qp ^ 2) + lp / (Dp * qp * (qp + (1 + lp) / Rp))) := by
  subst ekinfp ekap0 ekhat ekDp
  field_simp
  ring

end CaptureByAPartiallyReactiveSphere
